import Mathlib

/-!
# Truncation bias in reading pseudopotential parameters from ghost and valence levels

A separable Kleinman–Bylander pseudopotential channel has Hamiltonian H_loc + λE|χ⟩⟨χ|, with normalised state χ and coupling λ. As λE → −∞, its deep (ghost) level follows λE + m + A/λ + B/λ² + …, where m is the mean of H_loc in χ, and AE and BE² are its second and third central moments.

In the first three theorems p0 = E, p1 = m, p2 = A, p3 = B, and f1, f2, f3 are this series, cut after B/λ², at λ = L, 2L, 4L. In the last theorem p0, p1, p2, p3 are instead the coefficients of a cubic p0 + p1·u + p2·u² + p3·u³ representing the valence level in u = 1/λ.

The theorems are stated for positive L and p0, …, p3, whereas a ghost at positive λ has negative E and A.
-/

open Real

namespace TruncationBiasInReadingPseudopotentialParameters

/-- For the four-term series evaluated at λ = L, 2L and 4L, the estimate (f1 − 3·f2 + 2·f3)/(3L) of the Kleinman–Bylander energy equals E plus the bias B/(8L³). -/
theorem three_point_estimate_of_kb_energy_with_bias (L p0 p1 p2 p3 f1 f2 f3 : ℝ) (hL : 0 < L) (hp0 : 0 < p0) (hp1 : 0 < p1) (hp2 : 0 < p2)
    (hp3 : 0 < p3) (ef1 : f1 = p0 * L + p1 + p2 / L + p3 / L ^ 2)
    (ef2 : f2 = 2 * p0 * L + p1 + p2 / (2 * L) + p3 / (2 * L) ^ 2)
    (ef3 : f3 = 4 * p0 * L + p1 + p2 / (4 * L) + p3 / (4 * L) ^ 2) :
    (f1 - 3 * f2 + 2 * f3) / (3 * L) = p0 + p3 / (8 * L ^ 3) := by
  subst ef3 ef2 ef1
  field_simp
  ring

/-- For the four-term series evaluated at λ = L, 2L and 4L, the estimate −2·f1 + 5·f2 − 2·f3 of the mean local energy equals m plus the bias −7B/(8L²). -/
theorem three_point_estimate_of_mean_local_energy_with_bias (L p0 p1 p2 p3 f1 f2 f3 : ℝ) (hL : 0 < L) (hp0 : 0 < p0) (hp1 : 0 < p1) (hp2 : 0 < p2)
    (hp3 : 0 < p3) (ef1 : f1 = p0 * L + p1 + p2 / L + p3 / L ^ 2)
    (ef2 : f2 = 2 * p0 * L + p1 + p2 / (2 * L) + p3 / (2 * L) ^ 2)
    (ef3 : f3 = 4 * p0 * L + p1 + p2 / (4 * L) + p3 / (4 * L) ^ 2) :
    (-2) * f1 + 5 * f2 - 2 * f3 = p1 - 7 * p3 / (8 * L ^ 2) := by
  subst ef3 ef2 ef1
  ring

/-- For the four-term series evaluated at λ = L, 2L and 4L, the estimate (4L/3)(2·f1 − 3·f2 + f3) of the coefficient of 1/λ equals A plus the bias 7B/(4L). -/
theorem three_point_estimate_of_inverse_coupling_coefficient_with_bias (L p0 p1 p2 p3 f1 f2 f3 : ℝ) (hL : 0 < L) (hp0 : 0 < p0) (hp1 : 0 < p1) (hp2 : 0 < p2)
    (hp3 : 0 < p3) (ef1 : f1 = p0 * L + p1 + p2 / L + p3 / L ^ 2)
    (ef2 : f2 = 2 * p0 * L + p1 + p2 / (2 * L) + p3 / (2 * L) ^ 2)
    (ef3 : f3 = 4 * p0 * L + p1 + p2 / (4 * L) + p3 / (4 * L) ^ 2) :
    4 * L * (2 * f1 - 3 * f2 + f3) / 3 = p2 + 7 * p3 / (4 * L) := by
  subst ef3 ef2 ef1
  field_simp
  ring

/-- For a valence level ε(u) that is cubic in u = 1/λ, the three-point estimate 3ε(1) − 4ε(1/2) + ε(0) of its slope at u = 1 equals p1 + 2·p2 + 5·p3/2. -/
theorem three_point_slope_estimate_for_cubic_valence_level (p0 p1 p2 p3 : ℝ) (hp0 : 0 < p0) (hp1 : 0 < p1) (hp2 : 0 < p2) (hp3 : 0 < p3) :
    3 * (p0 + p1 + p2 + p3) - 4 * (p0 + p1 / 2 + p2 / 4 + p3 / 8) + p0 = p1 + 2 * p2 + 5 * p3 / 2 := by
  ring

end TruncationBiasInReadingPseudopotentialParameters
